import Mathlib

/-!
# Electron reflection at one grain boundary in a metal line

Electrons in a current-carrying metal line meet a planar grain boundary normal to the line axis. The boundary reflects an electron specularly with probability r > 0 and otherwise transmits it undeflected. The electron distribution is written f = f₀ + g·(−∂f₀/∂ε), with f₀ the equilibrium distribution and ε the energy. Consider two directions of motion that are mirror images in the boundary, with values g₊ (moving right) and g₋ (moving left). The odd part is (g₊ − g₋)/2, which carries the net flux, and the even part is (g₊ + g₋)/2. Here u is g₊ arriving from the left and v is g₋ arriving from the right. The outgoing values are taken as premises: outL = r·u + (1 − r)·v is g₋ on the left, and outR = (1 − r)·u + r·v is g₊ on the right.
-/

open Real

namespace ElectronReflectionAtOneGrainBoundary

/-- On the left of the boundary, the odd part (u − outL)/2 equals (1 − r)(u − v)/2. -/
theorem odd_part_left_of_boundary (u v r outL : ℝ) (hr : 0 < r) (eoutL : outL = r * u + (1 - r) * v) :
    (u - outL) / 2 = (1 - r) * (u - v) / 2 := by
  subst eoutL
  ring

/-- On the right of the boundary, the odd part (outR − v)/2 equals (1 − r)(u − v)/2. -/
theorem odd_part_right_of_boundary (u v r outR : ℝ) (hr : 0 < r) (eoutR : outR = (1 - r) * u + r * v) :
    (outR - v) / 2 = (1 - r) * (u - v) / 2 := by
  subst eoutR
  ring

/-- For r ≠ 1, the even part on the left of the boundary minus the even part on the right equals 2r/(1 − r) times the odd part on the left, (u − outL)/2. -/
theorem even_part_drop_across_boundary (u v r outL outR : ℝ) (hr : 0 < r) (hne : 1 - r ≠ 0) (eoutL : outL = r * u + (1 - r) * v)
    (eoutR : outR = (1 - r) * u + r * v) :
    (u + outL) / 2 - (outR + v) / 2 = 2 * r / (1 - r) * (u - outL) / 2 := by
  subst eoutR eoutL
  field_simp
  ring

end ElectronReflectionAtOneGrainBoundary
